import Mathlib

/-!
# Raised density of a film over a square lattice of islands

Square islands of side w stand on a square lattice of pitch p, with their sides along the lattice directions. A film covers them, and its top is polished flat down to a level that still lies above the film between distant islands. The raised density is the fraction of the plan area where the deposited film reached above this level. The raised edges are taken to lie a distance b outside the island edges, with square corners, and the grown squares are taken not to overlap (w + 2b ≤ p). The symbol r stands for w/p, the square root of the drawn density w²/p². In the derivative with respect to p, both r and b are held fixed, so the island side changes in proportion to the pitch.
-/

open Real

namespace RaisedDensityOfAFilmOver

/-- The raised density written as (w/p + 2b/p)² equals the area (w + 2b)² of a grown square divided by the area p² of a lattice cell. -/
theorem raised_density_eq_grown_square_area_div_cell_area (w p b : ℝ) (hw : 0 < w) (hp : 0 < p) (hb : 0 < b) :
    (w / p + 2 * b / p) ^ 2 = (w + 2 * b) ^ 2 / p ^ 2 := by
  ring

/-- At fixed drawn density r² and fixed edge shift b, the derivative of the raised density (r + 2b/p)² with respect to the pitch p is −(4b/p²)(r + 2b/p). -/
theorem deriv_raised_density_wrt_pitch (p b r : ℝ) (hp : 0 < p) (hb : 0 < b) (hr : 0 < r) :
    deriv (fun p ↦ (r + 2 * b / p) ^ 2) p = (-4) * b / p ^ 2 * (r + 2 * b / p) := by
  have hder : HasDerivAt (fun p ↦ (r + 2 * b / p) ^ 2) _ p :=
    (((hasDerivAt_const _ (2 * b)).fun_div (hasDerivAt_id' _) (by positivity)).const_add r).fun_pow 2
  rw [hder.deriv]
  ring

end RaisedDensityOfAFilmOver
